import Mathlib

/-!
# Nucleation of Cu₆Sn₅ from a tin melt on a flat pad

A cap of crystalline Cu₆Sn₅ forms on a flat pad in a supersaturated copper–tin melt at fixed temperature T and pressure.

The melt contains N1 copper and N2 tin atoms. Copper obeys Henry's law and tin Raoult's law; a1 and a2 are their standard chemical potentials divided by k_BT, with copper's constant activity coefficient absorbed in a1.

The crystal is unstrained and incompressible, with volume vv per formula unit. D is the drop in chemical potential when one formula unit passes from the melt into bulk crystal. The crystal–liquid interface has energy g per area, isotropic and independent of size, and the contact line carries no energy. The cap is part of a sphere and meets the pad at Young's contact angle θ, measured through the crystal. Its shape factor ff = (2 + cos θ)(1 − cos θ)²/4 is its volume divided by that of the full sphere.
-/

open Real

namespace NucleationOfCuSnFromA

/-- For a melt with Gibbs energy N1·(a1 + ln(N1/(N1 + N2))) + N2·(a2 + ln(N2/(N1 + N2))) in units of k_BT, six times its derivative with respect to N1 plus five times its derivative with respect to N2 equals 6·(a1 + ln(N1/(N1 + N2))) + 5·(a2 + ln(N2/(N1 + N2))). -/
theorem chemical_potential_of_six_copper_and_five_tin_in_melt (N1 N2 a1 a2 : ℝ) (hN1 : 0 < N1) (hN2 : 0 < N2) (ha1 : 0 < a1) (ha2 : 0 < a2) :
    6 * deriv (fun N1 ↦ N1 * (a1 + log (N1 / (N1 + N2))) + N2 * (a2 + log (N2 / (N1 + N2)))) N1 + 5 * deriv (fun N2 ↦ N1 * (a1 + log (N1 / (N1 + N2))) + N2 * (a2 + log (N2 / (N1 + N2)))) N2 = 6 * (a1 + log (N1 / (N1 + N2))) + 5 * (a2 + log (N2 / (N1 + N2))) := by
  have hder1 : HasDerivAt (fun N1 ↦ N1 * (a1 + log (N1 / (N1 + N2))) + N2 * (a2 + log (N2 / (N1 + N2)))) _ N1 :=
    ((hasDerivAt_id' _).fun_mul ((((hasDerivAt_id' _).fun_div ((hasDerivAt_id' _).add_const N2) (by positivity)).log (by positivity)).const_add a1)).fun_add (((((hasDerivAt_const _ N2).fun_div ((hasDerivAt_id' _).add_const N2) (by positivity)).log (by positivity)).const_add a2).const_mul N2)
  have hder2 : HasDerivAt (fun N2 ↦ N1 * (a1 + log (N1 / (N1 + N2))) + N2 * (a2 + log (N2 / (N1 + N2)))) _ N2 :=
    (((((hasDerivAt_const _ N1).fun_div ((hasDerivAt_id' _).const_add N1) (by positivity)).log (by positivity)).const_add a1).const_mul N1).fun_add ((hasDerivAt_id' _).fun_mul ((((hasDerivAt_id' _).fun_div ((hasDerivAt_id' _).const_add N1) (by positivity)).log (by positivity)).const_add a2))
  rw [hder1.deriv, hder2.deriv]
  field_simp
  ring

/-- A cap whose sphere has the critical radius 2·g·vv/D has the work of formation 16π·g³·vv²·ff/(3·D²). -/
theorem work_of_formation_at_critical_radius (g vv D ff : ℝ) (hg : 0 < g) (hvv : 0 < vv) (hD : 0 < D) (hff : 0 < ff) :
    ff * (4 * π * (2 * g * vv / D) ^ 2 * g - 4 * π * (2 * g * vv / D) ^ 3 * D / (3 * vv)) = 16 * π * g ^ 3 * vv ^ 2 * ff / (3 * D ^ 2) := by
  field_simp
  ring

end NucleationOfCuSnFromA
